import Mathlib

/-!
# Residual charge under a CCD gate: sensitivity to gate length and flux at the blocked end

Electrons under a CCD gate of length L diffuse with coefficient D, without mutual repulsion or trapping. One end is blocked and the other absorbs. For an initially uniform packet in a flat potential, the slowest mode leaves the residual fraction ε = (8/π²)·exp(−u) after time t, where u = π²Dt/(4L²). In the first theorem, y is L and z is the product Dt.

A potential rising linearly toward the exit adds a drift velocity v. With x measured from the blocked end, ξ = x/L and P = vL/D, the density modes have the profile n(ξ) = exp(Pξ/2)·sin(k(1−ξ)). The particle flux toward the exit is (D/L)(Pn − dn/dξ). In the second theorem, y is ξ, z is the dimensionless wave number k, and w is the drift-to-diffusion ratio P.
-/

open Real

namespace ResidualChargeUnderACcdGate

/-- For positive L and fixed positive Dt, the slowest-mode residual satisfies L·d(ln ε)/dL = 2π²Dt/(4L²), which is twice the exponent u. -/
theorem log_residual_sensitivity_to_gate_length (y z : ℝ) (hy : 0 < y) (hz : 0 < z) :
    y * deriv (fun y ↦ log (8 / π ^ 2 * exp ((-π ^ 2) * z / (4 * y ^ 2)))) y = 2 * π ^ 2 * z / (4 * y ^ 2) := by
  have hder : HasDerivAt (fun y ↦ log (8 / π ^ 2 * exp ((-π ^ 2) * z / (4 * y ^ 2)))) _ y :=
    (((hasDerivAt_const _ ((-π ^ 2) * z)).fun_div (((hasDerivAt_id' _).fun_pow 2).const_mul 4) (by positivity)).exp.const_mul (8 / π ^ 2)).log (by positivity)
  rw [hder.deriv]
  field_simp
  ring

/-- For positive k and P, the mode n(ξ) = exp(Pξ/2)·sin(k(1−ξ)) has the scaled flux Pn − dn/dξ equal to k·cos k + (P/2)·sin k at the blocked end, ξ = 0. -/
theorem tilted_mode_flux_at_blocked_end (z w : ℝ) (hz : 0 < z) (hw : 0 < w) :
    w * sin z - deriv (fun y ↦ exp (w * y / 2) * sin (z * (1 - y))) 0 = z * cos z + w / 2 * sin z := by
  have hder : HasDerivAt (fun y ↦ exp (w * y / 2) * sin (z * (1 - y))) _ 0 :=
    (((hasDerivAt_id' _).const_mul w).div_const 2).exp.fun_mul (((hasDerivAt_id' _).const_sub 1).const_mul z).sin
  rw [hder.deriv]
  simp
  ring

end ResidualChargeUnderACcdGate
